import Mathlib

/-!
# Capillary pull-in of a pair of elastic lines

Two long elastic lines of height H, clamped at the base with gap s, are drawn together by liquid between them. Each bends as a small-slope Euler–Bernoulli beam of bending stiffness D0; stiffness and forces are per unit length. The liquid has surface tension gam, receding contact angle th and uniform suction p (gas minus liquid pressure). Deflections count toward the gap.

Under suction alone, yb is the deflection at height z, fm the shape normalized to 1 at the tip, and u the tip deflection. With the meniscus at the tips at angle th, equilibrium requires u(s − 2u) = gam·cos(th)·H⁴/(4·D0). With the meniscus lowered to height hh, the tip deflection is p·hh³(4H − hh)/(24·D0).

Adding the contact-line pull T = gam·sin(th) at the tips gives tip deflection ut and tip slope pht. With wall tilt ph, the meniscus makes the angle th − ph with the downward vertical.
-/

open Real

namespace CapillaryPullInOfAPair

/-- The deflection of a line under uniform suction equals the tip deflection p·H⁴/(8·D0) times the shape fm, which depends only on z/H. -/
theorem deflection_eq_tip_deflection_mul_shape (z H D0 p fm yb : ℝ) (hz : 0 < z) (hH : 0 < H) (hD0 : 0 < D0) (hp : 0 < p)
    (efm : fm = (z / H) ^ 2 * (6 - 4 * z / H + (z / H) ^ 2) / 3)
    (eyb : yb = p * z ^ 2 * (6 * H ^ 2 - 4 * H * z + z ^ 2) / (24 * D0)) :
    yb = p * H ^ 4 / (8 * D0) * fm := by
  subst eyb efm
  field_simp
  ring

/-- The product of the tip deflection u and the remaining gap s − 2u equals s²/8 − 2(u − s/4)². -/
theorem tip_deflection_mul_gap_completed_square (s u : ℝ) (hs : 0 < s) (hu : 0 < u) :
    u * (s - 2 * u) = s ^ 2 / 8 - 2 * (u - s / 4) ^ 2 := by
  ring

/-- The factor hh³(4H − hh) in the tip deflection of a partly wet line has the derivative 4hh²(3H − hh) with respect to the meniscus height hh. -/
theorem deriv_tip_deflection_factor_wrt_meniscus_height (H hh : ℝ) (hH : 0 < H) (hhh : 0 < hh) :
    deriv (fun hh ↦ hh ^ 3 * (4 * H - hh)) hh = 4 * hh ^ 2 * (3 * H - hh) := by
  have hder : HasDerivAt (fun hh ↦ hh ^ 3 * (4 * H - hh)) _ hh :=
    ((hasDerivAt_id' _).fun_pow 3).fun_mul ((hasDerivAt_id' _).const_sub (4 * H))
  rw [hder.deriv]
  ring

/-- The derivative of cos(th − ph) with respect to the wall tilt ph is sin(th) at ph = 0. -/
theorem deriv_cos_meniscus_angle_at_zero_tilt (th : ℝ) (hth : 0 < th) :
    deriv (fun ph ↦ cos (th - ph)) 0 = sin th := by
  have hder : HasDerivAt (fun ph ↦ cos (th - ph)) _ 0 :=
    ((hasDerivAt_id' _).const_sub th).cos
  rw [hder.deriv]
  ring

/-- With the tip deflection and tip slope due to suction and contact-line pull inserted, the residual 2·gam·cos(th) + 2T·pht − p(s − 2·ut) of the meniscus balance, taken to first order in the tilt, equals the stated quadratic in the suction p. -/
theorem meniscus_balance_residual_quadratic_in_suction (H D0 p s gam T th pht ut : ℝ) (hH : 0 < H) (hD0 : 0 < D0) (hp : 0 < p) (hs : 0 < s)
    (hgam : 0 < gam) (hT : 0 < T) (hth : 0 < th)
    (epht : pht = p * H ^ 3 / (6 * D0) + T * H ^ 2 / (2 * D0))
    (eut : ut = p * H ^ 4 / (8 * D0) + T * H ^ 3 / (3 * D0)) :
    2 * gam * cos th + 2 * T * pht - p * (s - 2 * ut) = H ^ 4 / (4 * D0) * p ^ 2 - (s - T * H ^ 3 / D0) * p + 2 * gam * cos th + T ^ 2 * H ^ 2 / D0 := by
  subst eut epht
  ring

/-- The discriminant of the quadratic for the suction equals s² − 2sT·H³/D0 − 2·gam·cos(th)·H⁴/D0; the terms in T² cancel. -/
theorem discriminant_of_suction_quadratic (H D0 s gam T th : ℝ) (hH : 0 < H) (hD0 : 0 < D0) (hs : 0 < s) (hgam : 0 < gam)
    (hT : 0 < T) (hth : 0 < th) :
    (s - T * H ^ 3 / D0) ^ 2 - 4 * (H ^ 4 / (4 * D0)) * (2 * gam * cos th + T ^ 2 * H ^ 2 / D0) = s ^ 2 - 2 * s * T * H ^ 3 / D0 - 2 * gam * cos th * H ^ 4 / D0 := by
  ring

end CapillaryPullInOfAPair
